import Mathlib

/-!
# Minimum reflux of a binary distillation column

A steady-state column splits a binary saturated-liquid feed (molar flow F) into distillate (flow D) and bottoms, with constant molar overflow and constant relative volatility al. The light component's mole fractions are z in the feed, d in the distillate and b in the bottoms. The reflux ratio r is reflux flow over D, the vapour flow is V = (r + 1)D, and the balances give DFs = D/F = (z − b)/(d − b). Vapour in equilibrium with the feed has mole fraction ys = al·z/(1 + (al − 1)z). A pinch, a liquid composition unchanged from stage to stage, lies at p in the upper section for reflux ratio g(p) = [d/p − al(1 − d)/(1 − p)]/(al − 1). Rs = g(z) is the minimum reflux ratio, provided it is positive. ths denotes Underwood's root θ.
-/

open Real

namespace MinimumRefluxOfABinaryDistillation

/-- With D/F fixed by the overall balances, the operating line below the feed, x ↦ (r·x + d)/(r + 1) + (F/V)(x − z), takes the value b at x = b. -/
theorem lower_operating_line_meets_diagonal_at_bottoms (d z b r DFs : ℝ) (hd : 0 < d) (hz : 0 < z) (hb : 0 < b) (hr : 0 < r) (hne : d - b ≠ 0)
    (hne1 : (r + 1) * DFs ≠ 0) (eDFs : DFs = (z - b) / (d - b)) :
    (r * b + d) / (r + 1) + (b - z) / ((r + 1) * DFs) = b := by
  subst eDFs
  grind

/-- The pinch reflux function g takes the value −1 at the distillate composition d. -/
theorem pinch_reflux_at_distillate_eq_neg_one (d al : ℝ) (hd : 0 < d) (hal : 0 < al) (hne : al - 1 ≠ 0) (hne1 : 1 - d ≠ 0) :
    (d / d - al * (1 - d) / (1 - d)) / (al - 1) = -1 := by
  field_simp
  ring

/-- At fixed d and al, the derivative of g with respect to the pinch composition, taken at z, is −[d/z² + al(1 − d)/(1 − z)²]/(al − 1). -/
theorem deriv_pinch_reflux (d z al : ℝ) (hd : 0 < d) (hz : 0 < z) (hal : 0 < al) (hne : al - 1 ≠ 0)
    (hne1 : 1 - z ≠ 0) (hne2 : (1 - z) ^ 2 ≠ 0) :
    deriv (fun z ↦ (d / z - al * (1 - d) / (1 - z)) / (al - 1)) z = (-(d / z ^ 2 + al * (1 - d) / (1 - z) ^ 2)) / (al - 1) := by
  have hder : HasDerivAt (fun z ↦ (d / z - al * (1 - d) / (1 - z)) / (al - 1)) _ z :=
    (((hasDerivAt_const _ d).fun_div (hasDerivAt_id' _) (by positivity)).fun_sub ((hasDerivAt_const _ (al * (1 - d))).fun_div ((hasDerivAt_id' _).const_sub 1) hne1)).div_const (al - 1)
  rw [hder.deriv]
  ring

/-- The minimum reflux expression Rs equals (d − ys)/(ys − z), where ys is the vapour composition in equilibrium with the feed. -/
theorem min_reflux_from_equilibrium_vapour (d z al Rs ys : ℝ) (hd : 0 < d) (hz : 0 < z) (hal : 0 < al) (hne : al - 1 ≠ 0)
    (hne1 : 1 - z ≠ 0) (hne2 : 1 + (al - 1) * z ≠ 0) (hne3 : ys - z ≠ 0)
    (eRs : Rs = (d / z - al * (1 - d) / (1 - z)) / (al - 1))
    (eys : ys = al * z / (1 + (al - 1) * z)) :
    (d - ys) / (ys - z) = Rs := by
  subst eys eRs
  grind

/-- The value ths = al/(1 + (al − 1)z) solves Underwood's first equation for a binary saturated-liquid feed: the sum al·z/(al − ths) + (1 − z)/(1 − ths) vanishes. -/
theorem underwood_root_solves_feed_equation (z al ths : ℝ) (hz : 0 < z) (hal : 0 < al) (hne : 1 + (al - 1) * z ≠ 0)
    (hne1 : al - ths ≠ 0) (hne2 : 1 - ths ≠ 0) (eths : ths = al / (1 + (al - 1) * z)) :
    al * z / (al - ths) + (1 - z) / (1 - ths) + 1 = 1 := by
  subst eths
  grind

/-- The minimum reflux expression Rs is the pole term A/(al − 1), with A = (d − z)/(z(1 − z)), minus the term (1 − d)/(1 − z), which does not depend on al. -/
theorem min_reflux_eq_pole_sub_constant (d z al Rs : ℝ) (hd : 0 < d) (hz : 0 < z) (hal : 0 < al) (hne : al - 1 ≠ 0)
    (hne1 : 1 - z ≠ 0) (hne2 : z * (1 - z) * (al - 1) ≠ 0)
    (eRs : Rs = (d / z - al * (1 - d) / (1 - z)) / (al - 1)) :
    Rs = (d - z) / (z * (1 - z) * (al - 1)) - (1 - d) / (1 - z) := by
  subst eRs
  field_simp
  ring

/-- The difference ys − z in light-component mole fraction between the equilibrium vapour and the feed liquid equals (al − 1)z(1 − z)/(1 + (al − 1)z). -/
theorem equilibrium_enrichment_at_feed (z al ys : ℝ) (hz : 0 < z) (hal : 0 < al) (hne : 1 + (al - 1) * z ≠ 0)
    (eys : ys = al * z / (1 + (al - 1) * z)) :
    ys - z = (al - 1) * z * (1 - z) / (1 + (al - 1) * z) := by
  subst eys
  grind

/-- At reflux ratio Rs, the vapour flow per mole of distillate, Rs + 1, times the enrichment ys − z equals d − z. -/
theorem light_component_balance_at_feed_pinch (d z al Rs ys : ℝ) (hd : 0 < d) (hz : 0 < z) (hal : 0 < al) (hne : al - 1 ≠ 0)
    (hne1 : 1 - z ≠ 0) (hne2 : 1 + (al - 1) * z ≠ 0)
    (eRs : Rs = (d / z - al * (1 - d) / (1 - z)) / (al - 1))
    (eys : ys = al * z / (1 + (al - 1) * z)) :
    (Rs + 1) * (ys - z) = d - z := by
  subst eys eRs
  grind

/-- For a pure distillate, d = 1, the minimum reflux expression equals 1/((al − 1)z). -/
theorem min_reflux_for_pure_distillate (z al : ℝ) (hz : 0 < z) (hal : 0 < al) (hne : al - 1 ≠ 0) (hne1 : 1 - z ≠ 0)
    (hne2 : (al - 1) * z ≠ 0) :
    (1 / z - al * (1 - 1) / (1 - z)) / (al - 1) = 1 / ((al - 1) * z) := by
  field_simp
  ring

/-- For a complete split, d = 1 and b = 0, the expression (Rs + 1)·D/F for the least boil-up per mole of feed equals z + 1/(al − 1). -/
theorem min_boilup_for_complete_split (z al : ℝ) (hz : 0 < z) (hal : 0 < al) (hne : al - 1 ≠ 0) (hne1 : 1 - z ≠ 0) :
    ((1 / z - al * (1 - 1) / (1 - z)) / (al - 1) + 1) * ((z - 0) / (1 - 0)) = z + 1 / (al - 1) := by
  field_simp
  ring

end MinimumRefluxOfABinaryDistillation
